import Mathlib

/-!
# Smoothing rate of a rippled silicon oxidation front

Silicon oxidizes by the stress-free Deal–Grove model: oxidant diffuses quasi-steadily (diffusivity Dd) through oxide of mean thickness x and reacts at the interface (rate constant kk). Ripples of wavenumber q, with amplitude et at the interface and zt at the outer surface, are treated to first order. Under a flat outer surface the interface ripple decays at the rate s = v/(l+Ls), which is taken as given. Here l = Dd/kk is the reaction length, Ls = tanh(qx)/q the diffusion depth, and v = αε·Dd/(x+l) the mean recession speed of the silicon. α is the silicon volume consumed per oxide volume, and ε is the fixed surface oxidant concentration divided by the oxidant molecules needed per unit oxide volume. Further, u = qx, Qs = q·l, sr = s/v, sfull = s/(αε) and msym = l/(x+l) + l/(Ls+l).
-/

open Real

namespace SmoothingRateOfARippledSilicon

/-- With x = u/q and l = Qs/q, the ratio of smoothing rate to recession speed, s/v = 1/(l + Ls), equals q/(Qs + tanh u). -/
theorem rate_per_speed_in_dimensionless_groups (q u Qs : ℝ) (hq : 0 < q) (hu : 0 < u) (hQs : 0 < Qs) :
    1 / (Qs / q + tanh (q * (u / q)) / q) = q / (Qs + tanh u) := by
  field_simp

/-- The expression q(et·cosh qx − zt)/(sinh qx + q·l·cosh qx), which in the model is −(d et/dt)/v under a rippled outer surface, equals sr·(et − zt/cosh qx). -/
theorem surface_ripple_enters_with_sech_weight (q x l et zt sr : ℝ) (hq : 0 < q) (hx : 0 < x) (hl : 0 < l) (het : 0 < et) (hzt : 0 < zt)
    (esr : sr = 1 / (l + tanh (q * x) / q)) :
    q * (et * cosh (q * x) - zt) / (sinh (q * x) + q * l * cosh (q * x)) = sr * (et - zt / cosh (q * x)) := by
  subst esr
  simp only [Real.sinh_eq, Real.cosh_eq, Real.tanh_eq_sinh_div_cosh]
  field_simp
  ring

/-- The ratio Ls/(l + Ls) of the smoothing rate to its diffusion-controlled form v·q·coth qx, taken at the same v, has derivative −q·coth qx with respect to l at l = 0. -/
theorem diffusion_control_correction_at_given_speed (q x : ℝ) (hq : 0 < q) (hx : 0 < x) (hne : 0 + tanh (q * x) / q ≠ 0) :
    deriv (fun l ↦ 1 / (l + tanh (q * x) / q) * tanh (q * x) / q) 0 = (-q) / tanh (q * x) := by
  have hder : HasDerivAt (fun l ↦ 1 / (l + tanh (q * x) / q) * tanh (q * x) / q) _ 0 :=
    (((hasDerivAt_const _ 1).fun_div ((hasDerivAt_id' _).add_const (tanh (q * x) / q)) (by positivity)).mul_const (tanh (q * x))).div_const q
  rw [hder.deriv]
  grind

/-- The ratio x·Ls/((x + l)(Ls + l)) of the smoothing rate to αε·Dd/(x·Ls), which includes the dependence of v on l, has derivative −1/x − 1/Ls with respect to l at l = 0. -/
theorem diffusion_control_correction_of_full_rate (x Ls : ℝ) (hx : 0 < x) (hLs : 0 < Ls) (hne : (x + 0) * (Ls + 0) ≠ 0) :
    deriv (fun l ↦ x * Ls / ((x + l) * (Ls + l))) 0 = (-1) / x - 1 / Ls := by
  have hder : HasDerivAt (fun l ↦ x * Ls / ((x + l) * (Ls + l))) _ 0 :=
    (hasDerivAt_const _ (x * Ls)).fun_div (((hasDerivAt_id' _).const_add x).fun_mul ((hasDerivAt_id' _).const_add Ls)) (by positivity)
  rw [hder.deriv]
  field_simp
  ring

/-- With Dd = kk·l, the scaled smoothing rate s/(αε) equals kk/x divided by (1 + l/x)(1 + Ls/l). -/
theorem full_rate_factored_in_length_ratios (x l Ls kk : ℝ) (hx : 0 < x) (hl : 0 < l) (hLs : 0 < Ls) (hkk : 0 < kk) :
    kk * l / ((x + kk * l / kk) * (Ls + kk * l / kk)) = kk / x / ((1 + l / x) * (1 + Ls / l)) := by
  field_simp
  ring

/-- At fixed x, Ls and Dd, the logarithmic derivative of the scaled smoothing rate, ∂ ln sfull/∂ ln kk, equals msym = l/(x + l) + l/(Ls + l). -/
theorem rate_exponent_in_reaction_constant (x Ls Dd kk msym sfull : ℝ) (hx : 0 < x) (hLs : 0 < Ls) (hDd : 0 < Dd) (hkk : 0 < kk)
    (emsym : msym = Dd / kk / (x + Dd / kk) + Dd / kk / (Ls + Dd / kk))
    (esfull : sfull = Dd / ((x + Dd / kk) * (Ls + Dd / kk))) :
    kk * deriv (fun kk ↦ Dd / ((x + Dd / kk) * (Ls + Dd / kk))) kk / sfull = msym := by
  subst esfull emsym
  have hder : HasDerivAt (fun kk ↦ Dd / ((x + Dd / kk) * (Ls + Dd / kk))) _ kk :=
    (hasDerivAt_const _ Dd).fun_div ((((hasDerivAt_const _ Dd).fun_div (hasDerivAt_id' _) (by positivity)).const_add x).fun_mul (((hasDerivAt_const _ Dd).fun_div (hasDerivAt_id' _) (by positivity)).const_add Ls)) (by positivity)
  rw [hder.deriv]
  field_simp
  ring

/-- At fixed x, Ls and kk, the logarithmic derivative of the scaled smoothing rate, ∂ ln sfull/∂ ln Dd, equals 1 − msym. -/
theorem rate_exponent_in_diffusivity (x Ls Dd kk msym sfull : ℝ) (hx : 0 < x) (hLs : 0 < Ls) (hDd : 0 < Dd) (hkk : 0 < kk)
    (emsym : msym = Dd / kk / (x + Dd / kk) + Dd / kk / (Ls + Dd / kk))
    (esfull : sfull = Dd / ((x + Dd / kk) * (Ls + Dd / kk))) :
    Dd * deriv (fun Dd ↦ Dd / ((x + Dd / kk) * (Ls + Dd / kk))) Dd / sfull = 1 - msym := by
  subst esfull emsym
  have hder : HasDerivAt (fun Dd ↦ Dd / ((x + Dd / kk) * (Ls + Dd / kk))) _ Dd :=
    (hasDerivAt_id' _).fun_div ((((hasDerivAt_id' _).div_const kk).const_add x).fun_mul (((hasDerivAt_id' _).div_const kk).const_add Ls)) (by positivity)
  rw [hder.deriv]
  field_simp

end SmoothingRateOfARippledSilicon
